import Mathlib

/-!
# Positive ions entering an electronegative sheath

A plasma of cold, singly charged positive ions, electrons and negative ions borders a sheath. At the sheath edge it is neutral, and the positive ions enter at speed u. Both negative species are isothermal and have no drift. There are no collisions and no ionization.

At the edge, al is the negative-ion density divided by the electron density n. The masses of positive ions, electrons and negative ions are mi, mel and mng. The electron and negative-ion temperatures, as energies, are te and tn, and ga = te/tn. The potential drop from the edge, times e/te, is x; m2 is mi·u²/te; rho is the net charge density divided by e·n. A small disturbance has wavenumber k, in units with e²n/ε₀ = 1. The square of the lowest entry speed allowed by the edge condition for a monotonic sheath is cc.
-/

open Real

namespace PositiveIonsEnteringAnElectronegativeSheath

/-- The derivative of the scaled field energy density with respect to the scaled potential drop x is the scaled net charge density rho. -/
theorem deriv_scaled_field_energy_eq_charge_density (x al ga m2 rho : ℝ) (hx : 0 < x) (hal : 0 < al) (hga : 0 < ga) (hm2 : 0 < m2)
    (erho : rho = (1 + al) / √(1 + 2 * x / m2) - exp (-x) - al * exp ((-ga) * x)) :
    deriv (fun x ↦ (1 + al) * m2 * (√(1 + 2 * x / m2) - 1) + exp (-x) - 1 + al / ga * (exp ((-ga) * x) - 1)) x = rho := by
  subst erho
  have hder : HasDerivAt (fun x ↦ (1 + al) * m2 * (√(1 + 2 * x / m2) - 1) + exp (-x) - 1 + al / ga * (exp ((-ga) * x) - 1)) _ x :=
    (((((((((hasDerivAt_id' _).const_mul 2).div_const m2).const_add 1).sqrt (by positivity)).sub_const 1).const_mul ((1 + al) * m2)).fun_add (hasDerivAt_id' _).fun_neg.exp).sub_const 1).fun_add ((((hasDerivAt_id' _).const_mul (-ga)).exp.sub_const 1).const_mul (al / ga))
  rw [hder.deriv]
  field_simp
  ring

/-- At zero frequency, the expression whose zeros give the modes of the three fluids equals k² plus the inverse square of the screening length times 1 − cc/u². The masses of the electrons and negative ions drop out. -/
theorem static_mode_equation_in_terms_of_critical_speed (al k u mi mel mng te tn cc : ℝ) (hal : 0 < al) (hk : 0 < k) (hu : 0 < u) (hmi : 0 < mi)
    (hmel : 0 < mel) (hmng : 0 < mng) (hte : 0 < te) (htn : 0 < tn)
    (hne : mi * (0 - k * u) ^ 2 ≠ 0) (hne1 : k ^ 2 * te - mel * 0 ^ 2 ≠ 0)
    (hne2 : k ^ 2 * tn - mng * 0 ^ 2 ≠ 0)
    (ecc : cc = te / mi * (1 + al) / (1 + te / tn * al)) :
    k ^ 2 - (1 + al) * k ^ 2 / (mi * (0 - k * u) ^ 2) + k ^ 2 / (k ^ 2 * te - mel * 0 ^ 2) + al * k ^ 2 / (k ^ 2 * tn - mng * 0 ^ 2) = k ^ 2 + (1 + te / tn * al) / te * (1 - cc / u ^ 2) := by
  subst ecc
  field_simp
  ring

/-- The relative difference between cc and tn/mi is (ga − 1)/(1 + ga·al). -/
theorem critical_speed_sq_relative_excess (al ga : ℝ) (hal : 0 < al) (hga : 0 < ga) :
    ga * (1 + al) / (1 + ga * al) - 1 = (ga - 1) / (1 + ga * al) := by
  field_simp
  ring

/-- The derivative of cc, in units of te/mi, with respect to the density ratio al at fixed ga is (1 − ga)/(1 + ga·al)². -/
theorem deriv_critical_speed_sq_wrt_density_ratio (al ga : ℝ) (hal : 0 < al) (hga : 0 < ga) :
    deriv (fun al ↦ (1 + al) / (1 + ga * al)) al = (1 - ga) / (1 + ga * al) ^ 2 := by
  have hder : HasDerivAt (fun al ↦ (1 + al) / (1 + ga * al)) _ al :=
    ((hasDerivAt_id' _).const_add 1).fun_div (((hasDerivAt_id' _).const_mul ga).const_add 1) (by positivity)
  rw [hder.deriv]
  ring

end PositiveIonsEnteringAnElectronegativeSheath
